import Mathlib

/-!
# Damped plasmon oscillator: a faulty variance product and completing the square for a bath mode

A nanocrystal plasmon is modelled as a harmonic oscillator (displacement q, momentum p, mass M, frequency ω₀) coupled linearly to harmonic bath modes. For Ohmic friction γ, av = γ/(2ω₀). The variances in units of their undamped ground-state values are Q = 2Mω₀⟨q²⟩/ħ and P = 2⟨p²⟩/(Mħω₀). Wrongly writing γν instead of γ|ν| in the Matsubara sums gives, at zero temperature, Q = 1/√(1 − av²) and P = (1 − 2av²)/√(1 − av²); these expressions are taken as given.

The correct damping term comes from eliminating the bath from the Euclidean action. One bath mode has mass mb, angular frequency wb and coupling constant cb. At Matsubara frequency nu (ν), xb and qb are the Fourier amplitudes of the bath coordinate and of q, here taken real and positive.
-/

open Real

namespace DampedPlasmonOscillatorAFaultyVariance

/-- For 0 < av < 1, the product of the faulty variances Q = 1/√(1 − av²) and P = (1 − 2av²)/√(1 − av²) equals 1 − av²/(1 − av²). -/
theorem faulty_variance_product (av : ℝ) (hav : 0 < av) (hne : √(1 - av ^ 2) ≠ 0) (hne1 : 1 - av ^ 2 ≠ 0) :
    1 / √(1 - av ^ 2) * ((1 - 2 * av ^ 2) / √(1 - av ^ 2)) = 1 - av ^ 2 / (1 - av ^ 2) := by
  grind

/-- For positive parameters and amplitudes, one bath mode's term in the Euclidean action, mb·nu²·xb² + mb·wb²·(xb − cb·qb/(mb·wb²))², equals mb(nu² + wb²) times the squared distance of xb from cb·qb/(mb(nu² + wb²)), plus the remainder [cb²/(mb·wb²)]·[nu²/(nu² + wb²)]·qb². -/
theorem bath_mode_action_complete_square (xb qb mb wb cb nu : ℝ) (hxb : 0 < xb) (hqb : 0 < qb) (hmb : 0 < mb) (hwb : 0 < wb)
    (hcb : 0 < cb) (hnu : 0 < nu) :
    mb * nu ^ 2 * xb ^ 2 + mb * wb ^ 2 * (xb - cb * qb / (mb * wb ^ 2)) ^ 2 = mb * (nu ^ 2 + wb ^ 2) * (xb - cb * qb / (mb * (nu ^ 2 + wb ^ 2))) ^ 2 + cb ^ 2 / (mb * wb ^ 2) * nu ^ 2 / (nu ^ 2 + wb ^ 2) * qb ^ 2 := by
  field_simp
  ring

end DampedPlasmonOscillatorAFaultyVariance
